import Mathlib

/-!
# Dipole fluctuations of a dielectric spheroid in a continuum

A spheroidal grain of a polar dielectric, made of classical, rigid, nonpolarisable molecules, lies in a linear isotropic continuum. The grain itself responds as an isotropic linear continuum. The variance S of its dipole moment along a principal axis is made dimensionless as y = S/(ε₀VkT), with V the volume and T the temperature. The premise is 1/y = 1/chi + q, with q = n/(ep + n(1 − ep)). Here chi is the relative permittivity of the grain minus 1, ep is the relative permittivity of the surroundings, and n is the depolarisation factor along the axis considered. Where in-plane and normal variances are combined, n belongs to the normal (symmetry) axis and each in-plane axis has (1 − n)/2. The symbol qg is q for the normal axis, and ysph is y for a sphere, where n = 1/3.
-/

open Real

namespace DipoleFluctuationsOfADielectricSpheroid

/-- For a needle along its axis (depolarisation factor 0), the dimensionless variance equals chi, whatever the permittivity of the surroundings. -/
theorem needle_variance_eq_chi (chi ep : ℝ) (hchi : 0 < chi) (hep : 0 < ep)
    (hne : 1 / chi + 0 / (ep + 0 * (1 - ep)) ≠ 0) (hne1 : ep + 0 * (1 - ep) ≠ 0) :
    1 / (1 / chi + 0 / (ep + 0 * (1 - ep))) = chi := by
  norm_num

/-- For an ideal slab along its normal (depolarisation factor 1), the dimensionless variance is chi/(1 + chi), whatever the permittivity of the surroundings. -/
theorem slab_normal_variance (chi ep : ℝ) (hchi : 0 < chi) (hep : 0 < ep)
    (hne : 1 / chi + 1 / (ep + 1 * (1 - ep)) ≠ 0) (hne1 : ep + 1 * (1 - ep) ≠ 0) :
    1 / (1 / chi + 1 / (ep + 1 * (1 - ep))) = chi / (1 + chi) := by
  grind

/-- For a sphere in surroundings of relative permittivity ep, the dimensionless variance is chi(2ep + 1)/(2ep + 1 + chi). -/
theorem sphere_variance_in_surroundings (chi ep ysph : ℝ) (hchi : 0 < chi) (hep : 0 < ep)
    (hne : 1 / chi + 1 / 3 / (ep + 1 / 3 * (1 - ep)) ≠ 0) (hne1 : ep + 1 / 3 * (1 - ep) ≠ 0)
    (eysph : ysph = 1 / (1 / chi + 1 / 3 / (ep + 1 / 3 * (1 - ep)))) :
    ysph = chi * (2 * ep + 1) / (2 * ep + 1 + chi) := by
  subst eysph
  grind

/-- For a sphere in vacuum, the dimensionless variance is 3chi/(chi + 3). -/
theorem sphere_variance_in_vacuum (chi : ℝ) (hchi : 0 < chi) (hne : 1 / chi + 1 / 3 / (1 + 1 / 3 * (1 - 1)) ≠ 0) :
    1 / (1 / chi + 1 / 3 / (1 + 1 / 3 * (1 - 1))) = 3 * chi / (chi + 3) := by
  field_simp
  ring

/-- For a sphere in surroundings with its own permittivity 1 + chi, the dimensionless variance takes the Kirkwood form chi(2chi + 3)/(3(1 + chi)). -/
theorem sphere_variance_in_matching_medium (chi : ℝ) (hchi : 0 < chi)
    (hne : 1 / chi + 1 / 3 / (1 + chi + 1 / 3 * (1 - (1 + chi))) ≠ 0)
    (hne1 : 1 + chi + 1 / 3 * (1 - (1 + chi)) ≠ 0) :
    1 / (1 / chi + 1 / 3 / (1 + chi + 1 / 3 * (1 - (1 + chi)))) = chi * (2 * chi + 3) / (3 * (1 + chi)) := by
  grind

/-- For a spheroid in vacuum, twice the reciprocal in-plane variance plus the reciprocal normal variance, minus 1, is three times 1/chi, whatever the value of n. -/
theorem inv_chi_from_vacuum_variances (chi n : ℝ) (hchi : 0 < chi) (hn : 0 < n) :
    (2 * (1 / chi + (1 - n) / 2) + (1 / chi + n) - 1) / 3 = 1 / chi := by
  ring

/-- For a spheroid in vacuum, n equals one third of the sum of 1 and twice the difference between the reciprocal normal and in-plane variances. -/
theorem depolarisation_factor_from_vacuum_variances (chi n : ℝ) (hchi : 0 < chi) (hn : 0 < n) :
    (1 + 2 * (1 / chi + n - (1 / chi + (1 - n) / 2))) / 3 = n := by
  ring

/-- The in-plane and normal variances in vacuum, together with the normal variance in the surroundings, give back the relative permittivity ep of the surroundings through n(1 − q)/((1 − n)q), with n and q expressed by the reciprocal variances. -/
theorem surroundings_permittivity_from_three_variances (chi n ep qg : ℝ) (hchi : 0 < chi) (hn : 0 < n) (hep : 0 < ep)
    (hne : ep + n * (1 - ep) ≠ 0)
    (hne1 : 1 / chi + qg - (2 * (1 / chi + (1 - n) / 2) + (1 / chi + n) - 1) / 3 ≠ 0)
    (hne2 : 1 - (1 + 2 * (1 / chi + n - (1 / chi + (1 - n) / 2))) / 3 ≠ 0)
    (eqg : qg = n / (ep + n * (1 - ep))) :
    (1 + 2 * (1 / chi + n - (1 / chi + (1 - n) / 2))) / 3 / (1 - (1 + 2 * (1 / chi + n - (1 / chi + (1 - n) / 2))) / 3) * (1 - (1 / chi + qg - (2 * (1 / chi + (1 - n) / 2) + (1 / chi + n) - 1) / 3)) / (1 / chi + qg - (2 * (1 / chi + (1 - n) / 2) + (1 / chi + n) - 1) / 3) = ep := by
  subst eqg
  grind

end DipoleFluctuationsOfADielectricSpheroid
